import Mathlib

/-!
# Protrusion of a heated metal pad beyond yield in an elastic dielectric ring

A heated, elastic, perfectly plastic cylindrical pad (radius aa, Young's modulus Es, Poisson's ratio ns, yield stress Yy) exerts pressure pp on an equally high elastic dielectric ring (Young's modulus Eds, Poisson's ratio nds, shear modulus Gds, outer radius aa/√fs, where fs is the metal area fraction). Strains are small and, like displacements, counted from the dielectric's free expansion, which the outer rim follows. Vertical and shear stresses vanish. Beyond yield, pp equals Yy.

mis_s is the thermal mismatch (α_pad−α_dielectric)ΔT; qs is the pad's axial plastic strain (laterally −qs/2). At radius rr the ring has hoop stress stt and radial displacement ws = As·rr+Bs/rr, with As and Bs fixed by the boundary conditions. The compliances crs and czs are the ring's inner-wall hoop strain and its vertical strain per unit pressure. Ds abbreviates 1−nds+fs(1+nds), and gs = (1−nds−fs(1−2nds))/Ds is the wall factor.
-/

open Real

namespace ProtrusionOfAHeatedMetalPad

/-- For the displacement As·rr + Bs/rr, Hooke's law in plane stress gives the hoop stress Eds·As/(1 − nds) + Eds·Bs/((1 + nds)·rr²). -/
theorem ring_hoop_stress (rr aa pp Eds nds fs Ds Bs As ws stt : ℝ) (hrr : 0 < rr) (haa : 0 < aa) (hpp : 0 < pp)
    (hEds : 0 < Eds) (hnds : 0 < nds) (hfs : 0 < fs) (hne : Eds * Ds ≠ 0)
    (hne1 : 1 - nds ^ 2 ≠ 0) (hne2 : Eds * (1 - nds + fs * (1 + nds)) ≠ 0)
    (hne3 : 1 - nds ≠ 0) (eDs : Ds = 1 - nds + fs * (1 + nds))
    (eBs : Bs = pp * aa ^ 2 * (1 - nds ^ 2) / (Eds * Ds)) (eAs : As = (-fs) * Bs / aa ^ 2)
    (ews : ws = As * rr + Bs / rr)
    (estt : stt = Eds / (1 - nds ^ 2) * (ws / rr + nds * deriv (fun rr ↦ (-fs) * (pp * aa ^ 2 * (1 - nds ^ 2) / (Eds * (1 - nds + fs * (1 + nds)))) / aa ^ 2 * rr + pp * aa ^ 2 * (1 - nds ^ 2) / (Eds * (1 - nds + fs * (1 + nds))) / rr) rr)) :
    stt = Eds * As / (1 - nds) + Eds * Bs / ((1 + nds) * rr ^ 2) := by
  subst estt ews eAs eBs eDs
  have hder : HasDerivAt (fun rr ↦ (-fs) * (pp * aa ^ 2 * (1 - nds ^ 2) / (Eds * (1 - nds + fs * (1 + nds)))) / aa ^ 2 * rr + pp * aa ^ 2 * (1 - nds ^ 2) / (Eds * (1 - nds + fs * (1 + nds))) / rr) _ rr :=
    ((hasDerivAt_id' _).const_mul ((-fs) * (pp * aa ^ 2 * (1 - nds ^ 2) / (Eds * (1 - nds + fs * (1 + nds)))) / aa ^ 2)).fun_add ((hasDerivAt_const _ (pp * aa ^ 2 * (1 - nds ^ 2) / (Eds * (1 - nds + fs * (1 + nds))))).fun_div (hasDerivAt_id' _) (by positivity))
  rw [hder.deriv]
  grind

/-- With the given coefficients, the radial displacement in excess of free expansion is zero at the outer radius aa/√fs. The equation is written with aa added to both sides. -/
theorem ring_displacement_vanishes_at_outer_rim (aa pp Eds nds fs : ℝ) (haa : 0 < aa) (hpp : 0 < pp) (hEds : 0 < Eds) (hnds : 0 < nds)
    (hfs : 0 < fs) (hne : Eds * (1 - nds + fs * (1 + nds)) ≠ 0) :
    (-fs) * (pp * aa ^ 2 * (1 - nds ^ 2) / (Eds * (1 - nds + fs * (1 + nds)))) / aa ^ 2 * (aa / √fs) + pp * aa ^ 2 * (1 - nds ^ 2) / (Eds * (1 - nds + fs * (1 + nds))) / (aa / √fs) + aa = aa := by
  field_simp
  rw [Real.sq_sqrt (by positivity)]
  ring

/-- The radial displacement of the ring at the inner wall, divided by the pad radius, equals crs·pp. -/
theorem inner_wall_strain_eq_radial_compliance_mul_pressure (aa pp Eds nds fs Ds crs : ℝ) (haa : 0 < aa) (hpp : 0 < pp) (hEds : 0 < Eds)
    (hnds : 0 < nds) (hfs : 0 < fs) (hne : Eds * Ds ≠ 0)
    (hne1 : Eds * (1 - nds + fs * (1 + nds)) ≠ 0) (eDs : Ds = 1 - nds + fs * (1 + nds))
    (ecrs : crs = (1 - nds ^ 2) * (1 - fs) / (Eds * Ds)) :
    ((-fs) * (pp * aa ^ 2 * (1 - nds ^ 2) / (Eds * (1 - nds + fs * (1 + nds)))) / aa ^ 2 * aa + pp * aa ^ 2 * (1 - nds ^ 2) / (Eds * (1 - nds + fs * (1 + nds))) / aa) / aa = crs * pp := by
  subst ecrs eDs
  field_simp
  ring

/-- The vertical strain of the ring, −2·nds·As/(1 − nds), equals czs·pp. -/
theorem ring_vertical_strain_eq_vertical_compliance_mul_pressure (aa pp Eds nds fs Ds Bs As czs : ℝ) (haa : 0 < aa) (hpp : 0 < pp) (hEds : 0 < Eds)
    (hnds : 0 < nds) (hfs : 0 < fs) (hne : Eds * Ds ≠ 0) (hne1 : 1 - nds ≠ 0)
    (eDs : Ds = 1 - nds + fs * (1 + nds))
    (eBs : Bs = pp * aa ^ 2 * (1 - nds ^ 2) / (Eds * Ds)) (eAs : As = (-fs) * Bs / aa ^ 2)
    (eczs : czs = 2 * nds * (1 + nds) * fs / (Eds * Ds)) :
    (-2) * nds * As / (1 - nds) = czs * pp := by
  subst eczs eAs eBs eDs
  field_simp
  ring

/-- Twice the radial compliance plus the vertical compliance equals the wall factor divided by the shear modulus of the dielectric. -/
theorem combined_compliance_eq_wall_factor_div_shear_modulus (Eds nds fs Gds Ds crs czs gs : ℝ) (hEds : 0 < Eds) (hnds : 0 < nds) (hfs : 0 < fs)
    (hne : Eds * Ds ≠ 0) (hne1 : Ds ≠ 0) (eGds : Gds = Eds / (2 * (1 + nds)))
    (eDs : Ds = 1 - nds + fs * (1 + nds))
    (ecrs : crs = (1 - nds ^ 2) * (1 - fs) / (Eds * Ds))
    (eczs : czs = 2 * nds * (1 + nds) * fs / (Eds * Ds))
    (egs : gs = (1 - nds - fs * (1 - 2 * nds)) / Ds) :
    2 * crs + czs = gs / Gds := by
  subst egs eczs ecrs eDs eGds
  field_simp
  ring

/-- At metal area fraction 0, the case of an isolated pad, the wall factor equals 1. -/
theorem wall_factor_of_isolated_pad_eq_one (nds : ℝ) (hnds : 0 < nds) (hne : 1 - nds + 0 * (1 + nds) ≠ 0) :
    (1 - nds - 0 * (1 - 2 * nds)) / (1 - nds + 0 * (1 + nds)) = 1 := by
  field_simp
  ring

/-- At metal area fraction 1, the expression for the wall factor equals half the Poisson's ratio of the dielectric. -/
theorem wall_factor_at_full_area_fraction_eq_half_poisson_ratio (nds : ℝ) (hnds : 0 < nds) (hne : 1 - nds + 1 * (1 + nds) ≠ 0) :
    (1 - nds - 1 * (1 - 2 * nds)) / (1 - nds + 1 * (1 + nds)) = nds / 2 := by
  ring

/-- At metal area fraction 0, the radial compliance equals 1/(2·Gds). -/
theorem radial_compliance_of_isolated_pad (Eds nds Gds : ℝ) (hEds : 0 < Eds) (hnds : 0 < nds)
    (hne : Eds * (1 - nds + 0 * (1 + nds)) ≠ 0) (eGds : Gds = Eds / (2 * (1 + nds))) :
    (1 - nds ^ 2) * (1 - 0) / (Eds * (1 - nds + 0 * (1 + nds))) = 1 / (2 * Gds) := by
  subst eGds
  grind

/-- At pressure Yy, with qs equal to twice the excess of the mismatch over the yield threshold Yy·((1 − ns)/Es + crs), the thermal, elastic and plastic lateral strains of the pad add up to the wall strain crs·Yy. -/
theorem pad_lateral_strain_matches_wall_beyond_yield (Es Eds mis_s Yy ns nds fs Ds crs qs : ℝ) (hEs : 0 < Es) (hEds : 0 < Eds)
    (hmis_s : 0 < mis_s) (hYy : 0 < Yy) (hns : 0 < ns) (hnds : 0 < nds) (hfs : 0 < fs)
    (hne : Eds * Ds ≠ 0) (eDs : Ds = 1 - nds + fs * (1 + nds))
    (ecrs : crs = (1 - nds ^ 2) * (1 - fs) / (Eds * Ds))
    (eqs : qs = 2 * (mis_s - Yy * ((1 - ns) / Es + crs))) :
    mis_s - (1 - ns) * Yy / Es - qs / 2 = crs * Yy := by
  subst eqs ecrs eDs
  ring

/-- At pressure Yy, with qs equal to twice the excess of the mismatch over the yield threshold, the axial strain of the pad minus the vertical strain of the ring equals 3·mis_s − 2(1 − 2ns)·Yy/Es − gs·Yy/Gds. This difference is the protrusion per unit height. -/
theorem protrusion_per_height_beyond_yield (Es Eds mis_s Yy ns nds fs Gds Ds czs gs crs qs : ℝ) (hEs : 0 < Es) (hEds : 0 < Eds)
    (hmis_s : 0 < mis_s) (hYy : 0 < Yy) (hns : 0 < ns) (hnds : 0 < nds) (hfs : 0 < fs)
    (hne : Eds * Ds ≠ 0) (hne1 : Ds ≠ 0) (eGds : Gds = Eds / (2 * (1 + nds)))
    (eDs : Ds = 1 - nds + fs * (1 + nds))
    (eczs : czs = 2 * nds * (1 + nds) * fs / (Eds * Ds))
    (egs : gs = (1 - nds - fs * (1 - 2 * nds)) / Ds)
    (ecrs : crs = (1 - nds ^ 2) * (1 - fs) / (Eds * Ds))
    (eqs : qs = 2 * (mis_s - Yy * ((1 - ns) / Es + crs))) :
    mis_s + 2 * ns * Yy / Es + qs - czs * Yy = 3 * mis_s - 2 * (1 - 2 * ns) * Yy / Es - gs * Yy / Gds := by
  subst eqs ecrs egs eczs eDs eGds
  field_simp
  ring

end ProtrusionOfAHeatedMetalPad
